import Mathlib

/-!
# Skewness and excess kurtosis of the dopant-induced threshold voltage spread

Dopants lie independently and uniformly in a transistor's depletion layer of depth W. One at depth x shifts the threshold voltage by g₀(1 − x/W), and the shifts add linearly.

In the two-slice identity, a and b are the shifts per dopant in two slices with independent Poisson counts. Each count has mean lam, variance lam and fourth central moment lam + 3·lam².

In the relation between kurtosis and skewness, lam is instead the mean of the whole layer's Poisson count. The threshold's cumulants of order r ≥ 2 are then lam·g₀ʳ/(r + 1), giving skewness 3√3/(4√lam) and excess kurtosis 9/(5·lam).

In the last identity the layer holds a fixed number k of dopants. In units of g₀, the threshold then has variance k/12 and fourth central moment k/80 + k(k − 1)/48.

These expressions are taken as given; the theorems prove algebraic identities between them.
-/

open Real

namespace SkewnessAndExcessKurtosisOfThe

/-- For two slices, the fourth central moment (a⁴ + b⁴)(lam + 3·lam²) + 6a²b²·lam², pair term included, equals the fourth cumulant lam·(a⁴ + b⁴) plus three times the square of the variance lam·(a² + b²). -/
theorem two_slice_fourth_moment_eq_cumulant_add_three_variance_sq (lam a b : ℝ) (hlam : 0 < lam) (ha : 0 < a) (hb : 0 < b) :
    (a ^ 4 + b ^ 4) * (lam + 3 * lam ^ 2) + 6 * a ^ 2 * b ^ 2 * lam ^ 2 = lam * (a ^ 4 + b ^ 4) + 3 * (lam * (a ^ 2 + b ^ 2)) ^ 2 := by
  ring

/-- For any positive mean dopant number lam, the excess kurtosis 9/(5·lam) equals 16/15 times the square of the skewness 3√3/(4√lam). -/
theorem poisson_excess_kurtosis_eq_sixteen_fifteenths_skewness_sq (lam : ℝ) (hlam : 0 < lam) :
    9 / (5 * lam) = 16 / 15 * (3 * √3 / (4 * √lam)) ^ 2 := by
  grind

/-- For a fixed positive number k of dopants, the excess kurtosis formed from the fourth central moment k/80 + k(k − 1)/48 and the variance k/12 equals −6/(5k). -/
theorem fixed_count_excess_kurtosis (k : ℝ) (hk : 0 < k) :
    (k / 80 + k * (k - 1) / 48) / (k / 12) ^ 2 - 3 = (-6) / (5 * k) := by
  field_simp
  ring

end SkewnessAndExcessKurtosisOfThe
